import Mathlib

/-!
# One-site model of metal etching inhibited by background oxygen

A model tantalum surface with N sites per unit area is etched in a Cl₂ plasma, with oxygen atom flux J_w and ion flux J_i. Each site is either bare or oxidised, and only bare sites lose metal. Oxygen sticks only to bare sites, with probability s, and oxidises them at rate a = sJ_w/N. Ions clear each oxidised site at rate b = YJ_i/N, where Y is the mean number of sites cleared per ion on a fully oxidised surface.

The probability p(t) that a site is bare at time t obeys dp/dt = b − (a + b)p, and x denotes its initial value p(0). A site stays bare for a mean time 1/a and oxidised for a mean time 1/b. The steady bare fraction, b/(a + b) = 1/(1 + a/b), is the ratio of the steady etch rate to the oxygen-free rate.
-/

open Real

namespace OneSiteModelOfMetalEtching

/-- For positive rates a and b and a positive initial value x, the bare probability p(t) = b/(a + b) + (x − b/(a + b))·exp(−(a + b)t) satisfies dp/dt = b − (a + b)p at every time t > 0. -/
theorem bare_probability_satisfies_rate_equation (a b t x : ℝ) (ha : 0 < a) (hb : 0 < b) (ht : 0 < t) (hx : 0 < x) :
    deriv (fun t ↦ b / (a + b) + (x - b / (a + b)) * exp ((-(a + b)) * t)) t = b - (a + b) * (b / (a + b) + (x - b / (a + b)) * exp ((-(a + b)) * t)) := by
  have hder : HasDerivAt (fun t ↦ b / (a + b) + (x - b / (a + b)) * exp ((-(a + b)) * t)) _ t :=
    (((hasDerivAt_id' _).const_mul (-(a + b))).exp.const_mul (x - b / (a + b))).const_add (b / (a + b))
  rw [hder.deriv]
  field_simp
  ring

/-- For positive rates a and b, the mean bare time 1/a divided by the mean cycle time 1/a + 1/b equals the steady bare fraction 1/(1 + a/b). -/
theorem bare_share_of_mean_cycle_eq_steady_bare_fraction (a b : ℝ) (ha : 0 < a) (hb : 0 < b) :
    1 / a / (1 / a + 1 / b) = 1 / (1 + a / b) := by
  field_simp

end OneSiteModelOfMetalEtching
